import Mathlib

/-!
# Grit ages and bond loads in a self-sharpening wheel

Conical grits on a grinding wheel wear by Archard's law at fixed pressure. Each is replaced by a sharp one when its wear-flat load reaches its bond load.

With one common bond load and constant wheel speed, all grits have the same lifetime tau. The density n of grits of age a at contact time t obeys the population balance ∂n/∂t + ∂n/∂a = 0. The first theorem checks this for one example, the unnormalized profile n = 1 + cos(2π(a − t)/tau).

If instead each new grit draws its bond load B independently, the long-run mean load over sliding distance is E[B^(3/2)]/(3 E[√B]), where E averages over the draw. Comparing this with E[B]/3 leads to the difference E[B^(3/2)] − E[B] E[√B]. In the second theorem, B takes the positive values Bs and Bt with equal probability.
-/

open Real

namespace GritAgesAndBondLoadsIn

/-- For positive age a, time t and lifetime tau, the derivative of the age profile 1 + cos(2π(a − t)/tau) with respect to t equals minus its derivative with respect to a. -/
theorem cosine_age_profile_satisfies_population_balance (a t tau : ℝ) (ha : 0 < a) (ht : 0 < t) (htau : 0 < tau) :
    deriv (fun t ↦ 1 + cos (2 * π * (a - t) / tau)) t = -deriv (fun a ↦ 1 + cos (2 * π * (a - t) / tau)) a := by
  have hder1 : HasDerivAt (fun t ↦ 1 + cos (2 * π * (a - t) / tau)) _ t :=
    ((((hasDerivAt_id' _).const_sub a).const_mul (2 * π)).div_const tau).cos.const_add 1
  have hder2 : HasDerivAt (fun a ↦ 1 + cos (2 * π * (a - t) / tau)) _ a :=
    ((((hasDerivAt_id' _).sub_const t).const_mul (2 * π)).div_const tau).cos.const_add 1
  rw [hder1.deriv, hder2.deriv]
  ring

/-- For a bond load B that takes the positive values Bs and Bt with equal probability, E[B^(3/2)] − E[B] E[√B] equals (Bs − Bt)(√Bs − √Bt)/4. -/
theorem moment_difference_for_two_equally_likely_bond_loads (Bs Bt : ℝ) (hBs : 0 < Bs) (hBt : 0 < Bt) :
    ((√Bs) ^ 3 + (√Bt) ^ 3) / 2 - (Bs + Bt) * (√Bs + √Bt) / 4 = (Bs - Bt) * (√Bs - √Bt) / 4 := by
  grind

end GritAgesAndBondLoadsIn
